import Mathlib

/-!
# Atomic hopping and void-growth lifetime in a capped bamboo metal line

A metal line with bamboo grain structure carries a steady, uniform current. Its atoms move only in a thin layer under the top cap. Without a force, a layer atom at position x along the line hops a distance a forward or backward, at rate g in each direction.

Under current, the atoms drift towards the anode, with a speed proportional to the force. No stress gradient acts on them. A void spanning the full cross-section grows from the cathode end, where no atoms enter, and the line fails at the void length L1. The line has height H1, which includes the layer of thickness d1, and width w1. D1 is the diffusion coefficient in the layer, q is the thermal energy kT, and J1 is the magnitude of the total current. b1 is the magnitude of the force on a layer atom divided by the magnitude of the current density.
-/

open Real

namespace AtomicHoppingAndVoidGrowthLifetime

/-- For an atom at x that hops forward and backward by a at rate g each, the mean square position grows at the rate 2ga², whatever the value of x. -/
theorem mean_square_position_growth_rate_of_symmetric_hopping (a g x : ℝ) (ha : 0 < a) (hg : 0 < g) :
    g * ((x + a) ^ 2 + (x - a) ^ 2 - 2 * x ^ 2) = 2 * g * a ^ 2 := by
  ring

/-- With the current density written as J1/(w1·H1), the void-growth lifetime L1·H1·q/(d1·D1·b1·j) at current density j becomes L1·w1·H1²·q/(d1·D1·b1·J1). -/
theorem void_growth_lifetime_in_terms_of_total_current (q d1 H1 w1 L1 D1 b1 J1 : ℝ) (hq : 0 < q) (hd1 : 0 < d1) (hH1 : 0 < H1) (hw1 : 0 < w1)
    (hL1 : 0 < L1) (hD1 : 0 < D1) (hb1 : 0 < b1) (hJ1 : 0 < J1) :
    L1 * H1 * q / (d1 * D1 * b1 * (J1 / (w1 * H1))) = L1 * w1 * H1 ^ 2 * q / (d1 * D1 * b1 * J1) := by
  field_simp

end AtomicHoppingAndVoidGrowthLifetime
